import Mathlib

/-!
# Growth rate and melt level in Czochralski crystal pulling

A cylindrical crystal of radius Rx and density rs is pulled from a melt of density rl in a cylindrical crucible of inner radius Rw. The densities are uniform, the melt loses mass only by freezing onto the crystal, and the free melt surface and the freezing interface keep their shapes and move together. The crystal moves with the pull velocity vp and the crucible with the lift velocity vc, both vertical in the laboratory and positive upwards. The number bs = rs·Rx²/(rl·Rw²), different from 1, is the fall of the melt level relative to the crucible per unit length of crystal grown. The growth rate of the crystal length is vgs = (vp − vc)/(1 − bs), and the laboratory velocity of the melt level, positive upwards, is us = (vc − bs·vp)/(1 − bs). The excess of the lift velocity over bs·vp is dl.
-/

open Real

namespace GrowthRateAndMeltLevelIn

/-- The growth rate of the crystal and the laboratory velocity of the melt level add up to the pull velocity. -/
theorem growth_rate_add_level_velocity_eq_pull_velocity (vp vc rs rl Rx Rw bs us vgs : ℝ) (hvp : 0 < vp) (hvc : 0 < vc) (hrs : 0 < rs)
    (hrl : 0 < rl) (hRx : 0 < Rx) (hRw : 0 < Rw) (hne : 1 - bs ≠ 0)
    (ebs : bs = rs * Rx ^ 2 / (rl * Rw ^ 2)) (eus : us = (vc - bs * vp) / (1 - bs))
    (evgs : vgs = (vp - vc) / (1 - bs)) :
    vgs + us = vp := by
  subst evgs eus ebs
  grind

/-- If the crucible is lifted at bs times the pull velocity, the growth rate equals the pull velocity. -/
theorem growth_rate_eq_pull_velocity_of_lift_eq_bs_mul_pull (vp rs rl Rx Rw bs : ℝ) (hvp : 0 < vp) (hrs : 0 < rs) (hrl : 0 < rl) (hRx : 0 < Rx)
    (hRw : 0 < Rw) (hne : 1 - rs * Rx ^ 2 / (rl * Rw ^ 2) ≠ 0)
    (ebs : bs = rs * Rx ^ 2 / (rl * Rw ^ 2)) :
    (vp - bs * vp) / (1 - rs * Rx ^ 2 / (rl * Rw ^ 2)) = vp := by
  subst ebs
  grind

/-- If the lift velocity exceeds bs·vp by dl, the melt level moves with the velocity dl/(1 − bs). -/
theorem level_velocity_of_excess_lift (vp rs rl Rx Rw dl bs : ℝ) (hvp : 0 < vp) (hrs : 0 < rs) (hrl : 0 < rl) (hRx : 0 < Rx)
    (hRw : 0 < Rw) (hdl : 0 < dl) (hne : 1 - rs * Rx ^ 2 / (rl * Rw ^ 2) ≠ 0)
    (hne1 : 1 - bs ≠ 0) (ebs : bs = rs * Rx ^ 2 / (rl * Rw ^ 2)) :
    (bs * vp + dl - rs * Rx ^ 2 / (rl * Rw ^ 2) * vp) / (1 - rs * Rx ^ 2 / (rl * Rw ^ 2)) = dl / (1 - bs) := by
  subst ebs
  ring

/-- If the crucible is lifted at bs·vp/(1 − bs), the rate at which the level falls in a stationary crucible at the same pull velocity, the melt level moves with the velocity bs²·vp/(1 − bs)². -/
theorem level_velocity_of_lift_at_stationary_fall_rate (vp rs rl Rx Rw bs : ℝ) (hvp : 0 < vp) (hrs : 0 < rs) (hrl : 0 < rl) (hRx : 0 < Rx)
    (hRw : 0 < Rw) (hne : 1 - rs * Rx ^ 2 / (rl * Rw ^ 2) ≠ 0) (hne1 : 1 - bs ≠ 0)
    (hne2 : (1 - bs) ^ 2 ≠ 0) (ebs : bs = rs * Rx ^ 2 / (rl * Rw ^ 2)) :
    (bs * vp / (1 - bs) - rs * Rx ^ 2 / (rl * Rw ^ 2) * vp) / (1 - rs * Rx ^ 2 / (rl * Rw ^ 2)) = bs ^ 2 * vp / (1 - bs) ^ 2 := by
  subst ebs
  grind

end GrowthRateAndMeltLevelIn
